import Mathlib

/-!
# Oxidant flux near a concave silicon corner with a finite reaction coefficient

Silicon with a concave right-angled corner, such as the bottom corner of a trench, carries an oxide layer of uniform thickness t. Oxidant diffuses through the oxide quasi-steadily with constant diffusivity D and reacts at the silicon with coefficient k, so that D ∂C/∂y = kC on the face y = 0. Here C is the oxidant concentration, x the distance from the corner along this face, y the distance from the face into the oxide, and l = D/k the reaction length. Near the corner (x, y ≪ t) and for l ≪ t, the concentration is taken as C = C* π(x + l)(y + l)/(4t²), where C* is its value at the gas side. The flux into the silicon is J = D ∂C/∂y at y = 0, and J₀ = DC*/t is the flux on a flat face in the limit l → 0.
-/

open Real

namespace OxidantFluxNearAConcaveSilicon

/-- On the silicon face y = 0, the concentration profile C = (x + l)(y + l), written without its constant prefactor, satisfies the reaction condition l ∂C/∂y = C. -/
theorem corner_profile_satisfies_interface_condition (x l : ℝ) (hx : 0 < x) (hl : 0 < l) :
    l * deriv (fun y ↦ (x + l) * (y + l)) 0 = (x + l) * (0 + l) := by
  have hder : HasDerivAt (fun y ↦ (x + l) * (y + l)) _ 0 :=
    ((hasDerivAt_id' _).add_const l).const_mul (x + l)
  rw [hder.deriv]
  ring

/-- For the concentration C = C* π(x + l)(y + l)/(4t²), the flux into the silicon face y = 0 at distance x from the corner is J/J₀ = π(x + l)/(4t). -/
theorem flux_ratio_from_corner_profile (x l t : ℝ) (hx : 0 < x) (hl : 0 < l) (ht : 0 < t) :
    t * deriv (fun y ↦ π * (x + l) * (y + l) / (4 * t ^ 2)) 0 = π * (x + l) / (4 * t) := by
  have hder : HasDerivAt (fun y ↦ π * (x + l) * (y + l) / (4 * t ^ 2)) _ 0 :=
    (((hasDerivAt_id' _).add_const l).const_mul (π * (x + l))).div_const (4 * t ^ 2)
  rw [hder.deriv]
  field_simp

end OxidantFluxNearAConcaveSilicon
